import Mathlib

/-!
# Electrostatically bent cantilever on a charged dielectric film

A clamped beam is pulled onto a linear dielectric film that covers an electrode. The field is that of locally parallel plates, and slopes are small.

Per unit area, k1 and k2 are the capacitances of the film and of the gap above it, and Q is the fixed charge on the film's top surface. U and ph are the potentials of the beam and of that surface, relative to the electrode.

For the beam's shape, x is the distance from the clamp, s the distance from clamp to touchdown, B the bending stiffness, and f a uniform load per length towards the film.

For the film's thickness, G is the height of the beam above the film at the clamp, and dfun is the film thickness divided by its relative permittivity. Here x stands for the length dfun·(1 + dfun/G).
-/

open Real

namespace ElectrostaticallyBentCantileverOnACharged

/-- The field energy minus the source work, per unit area, equals Q²/(2·k1) minus half the series capacitance of film and gap times (U − Q/k1)². The surface charge thus shifts the voltage in the second term by Q/k1. -/
theorem energy_with_surface_charge_eq_shifted_voltage_form (k1 k2 Q U ph : ℝ) (hk1 : 0 < k1) (hk2 : 0 < k2) (hQ : 0 < Q) (hU : 0 < U)
    (eph : ph = (Q + k2 * U) / (k1 + k2)) :
    k1 * ph ^ 2 / 2 + k2 * (U - ph) ^ 2 / 2 - k2 * (U - ph) * U = Q ^ 2 / (2 * k1) - k1 * k2 / (k1 + k2) * (U - Q / k1) ^ 2 / 2 := by
  subst eph
  field_simp
  ring

/-- The height profile −f(x − s)⁴/(24B) − f·s(x − s)³/(18B) of a uniformly loaded beam has zero slope at the clamp, x = 0. -/
theorem clamp_slope_zero_for_uniform_load_profile (s B f : ℝ) (hs : 0 < s) (hB : 0 < B) (hf : 0 < f) :
    deriv (fun x ↦ (-f) * (x - s) ^ 4 / (24 * B) - f * s * (x - s) ^ 3 / (18 * B)) 0 = 0 := by
  have hder : HasDerivAt (fun x ↦ (-f) * (x - s) ^ 4 / (24 * B) - f * s * (x - s) ^ 3 / (18 * B)) _ 0 :=
    (((((hasDerivAt_id' _).sub_const s).fun_pow 4).const_mul (-f)).div_const (24 * B)).fun_sub (((((hasDerivAt_id' _).sub_const s).fun_pow 3).const_mul (f * s)).div_const (18 * B))
  rw [hder.deriv]
  ring

/-- At fixed G, the relative change of dfun per relative change of x, for small changes, is (1 + dfun/G)/(1 + 2·dfun/G). -/
theorem relative_sensitivity_of_film_thickness_over_permittivity (x G dfun : ℝ) (hx : 0 < x) (hG : 0 < G) (hne : dfun ≠ 0) (hne1 : 1 + 2 * dfun / G ≠ 0)
    (edfun : dfun = G / 2 * (√(1 + 4 * x / G) - 1)) :
    x * deriv (fun x ↦ G / 2 * (√(1 + 4 * x / G) - 1)) x / dfun = (1 + dfun / G) / (1 + 2 * dfun / G) := by
  subst edfun
  have hder : HasDerivAt (fun x ↦ G / 2 * (√(1 + 4 * x / G) - 1)) _ x :=
    ((((((hasDerivAt_id' _).const_mul 4).div_const G).const_add 1).sqrt (by positivity)).sub_const 1).const_mul (G / 2)
  rw [hder.deriv]
  grind

end ElectrostaticallyBentCantileverOnACharged
